import Mathlib

/-!
# Translational entropy of an ideal two-dimensional gas

Identical, non-interacting molecules of mass m move freely over a surface at temperature T, forming an ideal two-dimensional gas. Translation is classical, and the number of molecules is large enough for Stirling's formula.

Nf is the number of molecules, treated as continuous, Af is the area of the film, and tau is the thermal energy kT, with k Boltzmann's constant. The constant cc is 2πm/h², with h Planck's constant, so that cc·tau = 1/Λ² for the thermal wavelength Λ. All four quantities are positive, and log is the natural logarithm.

The premise is the translational free energy F_t = −Nf·tau·(log(Af·cc·tau/Nf) + 1). Minus its derivative with respect to tau, at fixed Nf and Af, is S_t/k, the translational entropy in units of k.
-/

open Real

namespace TranslationalEntropyOfAnIdealTwo

/-- Minus the derivative of the translational free energy with respect to tau, at fixed number of molecules and area, is S_t/k = Nf·(2 + log(Af/(Nf·Λ²))), where 1/Λ² = cc·tau. -/
theorem translational_entropy_from_free_energy (tau Af Nf cc : ℝ) (htau : 0 < tau) (hAf : 0 < Af) (hNf : 0 < Nf) (hcc : 0 < cc) :
    -deriv (fun tau ↦ (-Nf) * tau * (log (Af * cc * tau / Nf) + 1)) tau = Nf * (2 + log (Af * cc * tau / Nf)) := by
  have hder : HasDerivAt (fun tau ↦ (-Nf) * tau * (log (Af * cc * tau / Nf) + 1)) _ tau :=
    ((hasDerivAt_id' _).const_mul (-Nf)).fun_mul (((((hasDerivAt_id' _).const_mul (Af * cc)).div_const Nf).log (by positivity)).add_const 1)
  rw [hder.deriv]
  field_simp
  ring

/-- The derivative of the translational entropy S_t/k = Nf·(2 + log(Af/(Nf·Λ²))) with respect to the number of molecules Nf, at fixed temperature and area, is 1 + log(Af/(Nf·Λ²)). -/
theorem differential_translational_entropy (tau Af Nf cc : ℝ) (htau : 0 < tau) (hAf : 0 < Af) (hNf : 0 < Nf) (hcc : 0 < cc) :
    deriv (fun Nf ↦ Nf * (2 + log (Af * cc * tau / Nf))) Nf = 1 + log (Af * cc * tau / Nf) := by
  have hder : HasDerivAt (fun Nf ↦ Nf * (2 + log (Af * cc * tau / Nf))) _ Nf :=
    (hasDerivAt_id' _).fun_mul ((((hasDerivAt_const _ (Af * cc * tau)).fun_div (hasDerivAt_id' _) (by positivity)).log (by positivity)).const_add 2)
  rw [hder.deriv]
  field_simp
  ring

end TranslationalEntropyOfAnIdealTwo
